import Mathlib

/-!
# Self-heating of a latched thyristor and the threshold series resistance for latch-up

A latched parasitic thyristor is fed from supply voltage vd through series resistance rs. Its current is j and its temperature rise above ambient is t. In the model, the holding voltage v·(1 − bb·t) and holding current ih·(1 − aa·t) fall linearly from their ambient values v and ih, with fractional temperature coefficients bb and aa. At fixed t the latched branch is a straight line of slope rr through the holding point. We abbreviate v0 = v − rr·ih and cc = bb·v − rr·aa·ih. In a steady state, t equals the thermal resistance zz times the latch's power (its voltage times j). On the load line the latch's voltage is vd − j·rs. The threshold resistance for sustained latch-up is (vd − holding voltage)/(holding current). All variables are taken positive.
-/

open Real

namespace SelfHeatingOfALatchedThyristor

/-- The voltage on the line of slope rr through the holding point at temperature rise t equals (v − rr·ih) + rr·j − (bb·v − rr·aa·ih)·t, that is, v0 + rr·j − cc·t. -/
theorem branch_voltage_linear_in_current_and_temperature (v ih rr aa bb j t : ℝ) (hv : 0 < v) (hih : 0 < ih) (hrr : 0 < rr) (haa : 0 < aa)
    (hbb : 0 < bb) (hj : 0 < j) (ht : 0 < t) :
    v * (1 - bb * t) + rr * (j - ih * (1 - aa * t)) = v - rr * ih + rr * j - (bb * v - rr * aa * ih) * t := by
  ring

/-- The self-heated branch voltage V = (v0 + rr·j)/(1 + cc·zz·j) satisfies V = v0 + rr·j − cc·zz·j·V, the branch equation with the steady temperature rise zz·j·V inserted. -/
theorem self_heated_voltage_solves_steady_state_equation (v0 rr cc zz j : ℝ) (hv0 : 0 < v0) (hrr : 0 < rr) (hcc : 0 < cc) (hzz : 0 < zz)
    (hj : 0 < j) :
    (v0 + rr * j) / (1 + cc * zz * j) = v0 + rr * j - cc * zz * j * (v0 + rr * j) / (1 + cc * zz * j) := by
  field_simp
  ring

/-- The derivative of the self-heated branch voltage with respect to the current j is (rr − cc·zz·v0)/(1 + cc·zz·j)². -/
theorem slope_of_self_heated_branch (v0 rr cc zz j : ℝ) (hv0 : 0 < v0) (hrr : 0 < rr) (hcc : 0 < cc) (hzz : 0 < zz)
    (hj : 0 < j) :
    deriv (fun j ↦ (v0 + rr * j) / (1 + cc * zz * j)) j = (rr - cc * zz * v0) / (1 + cc * zz * j) ^ 2 := by
  have hder : HasDerivAt (fun j ↦ (v0 + rr * j) / (1 + cc * zz * j)) _ j :=
    (((hasDerivAt_id' _).const_mul rr).const_add v0).fun_div (((hasDerivAt_id' _).const_mul (cc * zz)).const_add 1) (by positivity)
  rw [hder.deriv]
  ring

/-- The threshold resistance for the holding point at temperature rise t, minus that for the ambient holding point, equals t·(aa·(vd − v) + bb·v) divided by the holding current at t, provided that this current is nonzero. -/
theorem threshold_resistance_shift_with_temperature_rise (v ih vd aa bb t : ℝ) (hv : 0 < v) (hih : 0 < ih) (hvd : 0 < vd) (haa : 0 < aa)
    (hbb : 0 < bb) (ht : 0 < t) (hne : ih * (1 - aa * t) ≠ 0) :
    (vd - v * (1 - bb * t)) / (ih * (1 - aa * t)) - (vd - v) / ih = t * (aa * (vd - v) + bb * v) / (ih * (1 - aa * t)) := by
  grind

/-- On the load line, the latch's power j·(vd − j·rs) equals vd²/(4·rs) minus rs·(j − vd/(2·rs))². -/
theorem latch_power_on_load_line_as_completed_square (vd j rs : ℝ) (hvd : 0 < vd) (hj : 0 < j) (hrs : 0 < rs) :
    j * (vd - j * rs) = vd ^ 2 / (4 * rs) - rs * (j - vd / (2 * rs)) ^ 2 := by
  field_simp
  ring

/-- With the current j = (vd − v0 + cc·t)/(rs + rr), at which the branch line at temperature rise t meets the load line, the derivative of the latch's power j·(vd − j·rs) with respect to t is cc·(vd − 2·rs·j)/(rs + rr). -/
theorem temperature_derivative_of_latch_power_on_load_line (v0 vd rr cc t rs : ℝ) (hv0 : 0 < v0) (hvd : 0 < vd) (hrr : 0 < rr) (hcc : 0 < cc)
    (ht : 0 < t) (hrs : 0 < rs) :
    deriv (fun t ↦ (vd - v0 + cc * t) / (rs + rr) * (vd - rs * (vd - v0 + cc * t) / (rs + rr))) t = cc * (vd - 2 * rs * (vd - v0 + cc * t) / (rs + rr)) / (rs + rr) := by
  have hder : HasDerivAt (fun t ↦ (vd - v0 + cc * t) / (rs + rr) * (vd - rs * (vd - v0 + cc * t) / (rs + rr))) _ t :=
    ((((hasDerivAt_id' _).const_mul cc).const_add (vd - v0)).div_const (rs + rr)).fun_mul ((((((hasDerivAt_id' _).const_mul cc).const_add (vd - v0)).const_mul rs).div_const (rs + rr)).const_sub vd)
  rw [hder.deriv]
  ring

end SelfHeatingOfALatchedThyristor
